import Mathlib

/-!
# Stationary oxygen-vacancy diffusion through a SiO₂ film between silicon and oxygen

A SiO₂ film of thickness Ls lies between silicon and O₂ gas, with local equilibrium at each face. The coordinate z is the distance from the silicon interface. The concentration of dilute neutral oxygen vacancies is ca at the silicon interface (z = 0) and cb at the outer surface (z = Ls). Oxygen moves only by vacancy diffusion, with constant diffusion coefficient Ds, and no vacancies are created or destroyed inside the film. The theorems take the stationary profile c(z) = ca − (ca − cb)·z/Ls as given, with Fick's flux J = −Ds·dc/dz. Nss is the number of oxygen sites per unit volume, so ca/Nss and cb/Nss are the vacant site fractions at the two faces. Each vacancy crossing the film carries one oxygen atom to the silicon, so to leading order in the vacant fraction the film grows at the rate J/Nss.
-/

open Real

namespace StationaryOxygenVacancyDiffusionThroughA

/-- At the outer surface z = Ls, the linear vacancy profile takes the gas-side concentration cb. -/
theorem linear_profile_at_outer_surface (Ls ca cb : ℝ) (hLs : 0 < Ls) (hca : 0 < ca) (hcb : 0 < cb) :
    ca - (ca - cb) * Ls / Ls = cb := by
  field_simp
  ring

/-- The Fick flux of the linear vacancy profile equals Ds·(ca − cb)/Ls, independent of the position z. -/
theorem vacancy_flux_of_linear_profile (z Ls ca cb Ds : ℝ) (hz : 0 < z) (hLs : 0 < Ls) (hca : 0 < ca) (hcb : 0 < cb)
    (hDs : 0 < Ds) :
    (-Ds) * deriv (fun z ↦ ca - (ca - cb) * z / Ls) z = Ds * (ca - cb) / Ls := by
  have hder : HasDerivAt (fun z ↦ ca - (ca - cb) * z / Ls) _ z :=
    (((hasDerivAt_id' _).const_mul (ca - cb)).div_const Ls).const_sub ca
  rw [hder.deriv]
  ring

/-- For the linear profile, the diffusion time Ls²/Ds multiplied by the growth rate J/Nss and divided by the thickness Ls equals ca/Nss − cb/Nss, the vacant site fraction at the silicon interface minus that at the outer surface. -/
theorem diffusion_time_over_growth_time_eq_vacant_fraction_difference (z Ls ca cb Ds Nss : ℝ) (hz : 0 < z) (hLs : 0 < Ls) (hca : 0 < ca) (hcb : 0 < cb)
    (hDs : 0 < Ds) (hNss : 0 < Nss) :
    Ls ^ 2 / Ds * ((-Ds) * deriv (fun z ↦ ca - (ca - cb) * z / Ls) z / Nss) / Ls = ca / Nss - cb / Nss := by
  have hder : HasDerivAt (fun z ↦ ca - (ca - cb) * z / Ls) _ z :=
    (((hasDerivAt_id' _).const_mul (ca - cb)).div_const Ls).const_sub ca
  rw [hder.deriv]
  field_simp

end StationaryOxygenVacancyDiffusionThroughA
